import Mathlib

/-!
# Extrinsic transconductance with source and drain resistances

A transistor has constant resistances ra at its source and rb at its drain. The signals are small and slow, the gate draws no current, and body and back gate have no influence on the current. The channel's signal current is ga times the internal gate–source voltage plus gb times the internal drain–source voltage, so ga is the intrinsic transconductance and gb the output conductance. All four parameters are positive at the bias point.

The extrinsic transconductance is the current per outer gate–source voltage at constant outer drain–source voltage: G = ga / (1 + ga·ra + gb·(ra + rb)). Its derivatives are taken with the other three parameters fixed.

The denominator is linear in each parameter x. Written as P + Q·x, it gives G = (ga/P)/(1 + u) with u = Q·x/P.
-/

open Real

namespace ExtrinsicTransconductanceWithSourceAndDrain

/-- At zero source resistance, the derivative of the extrinsic transconductance with respect to the source resistance, divided by the extrinsic transconductance there, is −(ga + gb)/(1 + gb·rb). -/
theorem relative_slope_in_source_resistance_at_zero (ga gb rb : ℝ) (hga : 0 < ga) (hgb : 0 < gb) (hrb : 0 < rb)
    (hne : ga / (1 + ga * 0 + gb * (0 + rb)) ≠ 0) (hne1 : 1 + ga * 0 + gb * (0 + rb) ≠ 0) :
    deriv (fun ra ↦ ga / (1 + ga * ra + gb * (ra + rb))) 0 / (ga / (1 + ga * 0 + gb * (0 + rb))) = (-(ga + gb)) / (1 + gb * rb) := by
  have hder : HasDerivAt (fun ra ↦ ga / (1 + ga * ra + gb * (ra + rb))) _ 0 :=
    (hasDerivAt_const _ ga).fun_div ((((hasDerivAt_id' _).const_mul ga).const_add 1).fun_add (((hasDerivAt_id' _).add_const rb).const_mul gb)) (by positivity)
  rw [hder.deriv]
  field_simp
  ring

/-- At zero drain resistance, the derivative of the extrinsic transconductance with respect to the drain resistance, divided by the extrinsic transconductance there, is −gb/(1 + (ga + gb)·ra). -/
theorem relative_slope_in_drain_resistance_at_zero (ga gb ra : ℝ) (hga : 0 < ga) (hgb : 0 < gb) (hra : 0 < ra)
    (hne : ga / (1 + ga * ra + gb * (ra + 0)) ≠ 0) (hne1 : 1 + ga * ra + gb * (ra + 0) ≠ 0) :
    deriv (fun rb ↦ ga / (1 + ga * ra + gb * (ra + rb))) 0 / (ga / (1 + ga * ra + gb * (ra + 0))) = (-gb) / (1 + (ga + gb) * ra) := by
  have hder : HasDerivAt (fun rb ↦ ga / (1 + ga * ra + gb * (ra + rb))) _ 0 :=
    (hasDerivAt_const _ ga).fun_div ((((hasDerivAt_id' _).const_add ra).const_mul gb).const_add (1 + ga * ra)) (by positivity)
  rw [hder.deriv]
  field_simp
  ring

/-- At zero output conductance, the derivative of the extrinsic transconductance with respect to the output conductance, divided by the extrinsic transconductance there, is −(ra + rb)/(1 + ga·ra). -/
theorem relative_slope_in_output_conductance_at_zero (ga ra rb : ℝ) (hga : 0 < ga) (hra : 0 < ra) (hrb : 0 < rb)
    (hne : ga / (1 + ga * ra + 0 * (ra + rb)) ≠ 0) (hne1 : 1 + ga * ra + 0 * (ra + rb) ≠ 0) :
    deriv (fun gb ↦ ga / (1 + ga * ra + gb * (ra + rb))) 0 / (ga / (1 + ga * ra + 0 * (ra + rb))) = (-(ra + rb)) / (1 + ga * ra) := by
  have hder : HasDerivAt (fun gb ↦ ga / (1 + ga * ra + gb * (ra + rb))) _ 0 :=
    (hasDerivAt_const _ ga).fun_div (((hasDerivAt_id' _).mul_const (ra + rb)).const_add (1 + ga * ra)) (by positivity)
  rw [hder.deriv]
  field_simp
  ring

/-- The small-u expansion (ga/P)·(1 − u) falls short of the extrinsic transconductance (ga/P)/(1 + u) by the fraction u² of the latter. -/
theorem relative_error_of_small_u_expansion (u : ℝ) (hu : 0 < u) :
    1 - (1 - u) * (1 + u) = u ^ 2 := by
  ring

/-- The large-u expansion (ga/P)·(1/u)·(1 − 1/u) falls short of the extrinsic transconductance (ga/P)/(1 + u) by the fraction 1/u² of the latter. -/
theorem relative_error_of_large_u_expansion (u : ℝ) (hu : 0 < u) :
    1 - 1 / u * (1 - 1 / u) * (1 + u) = 1 / u ^ 2 := by
  field_simp
  ring

end ExtrinsicTransconductanceWithSourceAndDrain
